import Mathlib

/-!
# Algebraic steps for the √3 bound on π bonding and the bond order of graphene

In Hückel theory with one orbital per carbon and zero overlap, real orthonormal orbitals with coefficients cₖᵣ and occupations 0 ≤ nₖ ≤ 2 give the density matrix pᵣₛ = Σₖ nₖcₖᵣcₖₛ. Here q = pᵣᵣ is the π population of atom r. The squares of its off-diagonal elements pᵣₛ sum to at most q(2 − q). For an atom with three neighbours, y1, y2, y3 are the bond orders pᵣₛ to those neighbours, and the free valence is √3 − (y1 + y2 + y3).

Graphene has levels α + xβ, with Coulomb integral α, resonance integral β < 0 and x = ±|1 + exp(iθ₁) + exp(iθ₂)|. Its bond order at half filling is ⟨|x|⟩/3. With a = 2 cos u and u = (θ₁ − θ₂)/2, integrating |x| over (θ₁ + θ₂)/2 gives a complete elliptic integral of the second kind with parameter 4a/(1 + a)².
-/

open Real

namespace AlgebraicStepsForTheBoundOn

/-- The expression q(2 − q), which bounds the sum of an atom's squared off-diagonal density matrix elements, equals 1 − (1 − q)². -/
theorem population_bound_eq_one_sub_sq (q : ℝ) :
    q * (2 - q) = 1 - (1 - q) ^ 2 := by
  ring

/-- For three bond orders, three times the sum of their squares minus the square of their sum equals the sum of their squared pairwise differences. -/
theorem lagrange_identity_for_three_bond_orders (y1 y2 y3 : ℝ) :
    3 * (y1 ^ 2 + y2 ^ 2 + y3 ^ 2) - (y1 + y2 + y3) ^ 2 = (y1 - y2) ^ 2 + (y2 - y3) ^ 2 + (y1 - y3) ^ 2 := by
  ring

/-- For a > 0, the parameter 4a/(1 + a)² of the elliptic integral in graphene's bond order equals 1 − ((1 − a)/(1 + a))². -/
theorem elliptic_parameter_eq_one_sub_sq (a : ℝ) (ha : 0 < a) :
    4 * a / (1 + a) ^ 2 = 1 - ((1 - a) / (1 + a)) ^ 2 := by
  field_simp
  ring

end AlgebraicStepsForTheBoundOn
